import Mathlib

/-!
# O₂ in water at constant pressure: derivatives of the excess chemical potential and the added volume

A single-site O₂ molecule is inserted at a random position into a box of water at temperature T, with interaction energy ψ. The insertion factor b(V) = ⟨exp(−ψ/kT)⟩ at box volume V is modelled by ln b = a + g(V − r)/r, with reference volume r, intercept a and dimensionless slope g. At constant pressure the volume without O₂ is taken as Gaussian with mean z and variance w. Weighting by b shifts its centre to z + gw/r.

The excess chemical potential is −kT·L, where

L = ln(⟨Vb⟩/z) = a + g(z − r)/r + g²w/(2r²) + ln((z + gw/r)/z).

One O₂ molecule increases the mean volume by

v = gw/r + w/(z + gw/r).

The partial derivatives below propagate errors into L and v. Those of L assume a > 0; the fitted a is negative, but enters L only as an additive constant.
-/

open Real

namespace OInWaterAtConstantPressure

/-- For positive a, g, w, r and z, the derivative of L with respect to the mean volume z is g/r + 1/(z + gw/r) − 1/z. -/
theorem log_insertion_average_deriv_mean_volume (a g w r z : ℝ) (ha : 0 < a) (hg : 0 < g) (hw : 0 < w) (hr : 0 < r) (hz : 0 < z) :
    deriv (fun z ↦ a + g * (z - r) / r + g ^ 2 * w / (2 * r ^ 2) + log ((z + g * w / r) / z)) z = g / r + 1 / (z + g * w / r) - 1 / z := by
  have hder : HasDerivAt (fun z ↦ a + g * (z - r) / r + g ^ 2 * w / (2 * r ^ 2) + log ((z + g * w / r) / z)) _ z :=
    ((((((hasDerivAt_id' _).sub_const r).const_mul g).div_const r).const_add a).add_const (g ^ 2 * w / (2 * r ^ 2))).fun_add ((((hasDerivAt_id' _).add_const (g * w / r)).fun_div (hasDerivAt_id' _) (by positivity)).log (by positivity))
  rw [hder.deriv]
  field_simp
  ring

/-- For positive a, g, w, r and z, the derivative of L with respect to the volume variance w is g²/(2r²) + g/(r(z + gw/r)). -/
theorem log_insertion_average_deriv_volume_variance (a g w r z : ℝ) (ha : 0 < a) (hg : 0 < g) (hw : 0 < w) (hr : 0 < r) (hz : 0 < z) :
    deriv (fun w ↦ a + g * (z - r) / r + g ^ 2 * w / (2 * r ^ 2) + log ((z + g * w / r) / z)) w = g ^ 2 / (2 * r ^ 2) + g / (r * (z + g * w / r)) := by
  have hder : HasDerivAt (fun w ↦ a + g * (z - r) / r + g ^ 2 * w / (2 * r ^ 2) + log ((z + g * w / r) / z)) _ w :=
    ((((hasDerivAt_id' _).const_mul (g ^ 2)).div_const (2 * r ^ 2)).const_add (a + g * (z - r) / r)).fun_add ((((((hasDerivAt_id' _).const_mul g).div_const r).const_add z).div_const z).log (by positivity))
  rw [hder.deriv]
  field_simp

/-- For positive g, w, r and z, the derivative of the added volume v with respect to the slope g is (w/r)(1 − w/(z + gw/r)²). -/
theorem added_volume_deriv_slope (g w r z : ℝ) (hg : 0 < g) (hw : 0 < w) (hr : 0 < r) (hz : 0 < z) :
    deriv (fun g ↦ g * w / r + w / (z + g * w / r)) g = w / r * (1 - w / (z + g * w / r) ^ 2) := by
  have hder : HasDerivAt (fun g ↦ g * w / r + w / (z + g * w / r)) _ g :=
    (((hasDerivAt_id' _).mul_const w).div_const r).fun_add ((hasDerivAt_const _ w).fun_div ((((hasDerivAt_id' _).mul_const w).div_const r).const_add z) (by positivity))
  rw [hder.deriv]
  ring

/-- For positive g, w, r and z, the derivative of the added volume v with respect to the volume variance w is g/r + z/(z + gw/r)². -/
theorem added_volume_deriv_volume_variance (g w r z : ℝ) (hg : 0 < g) (hw : 0 < w) (hr : 0 < r) (hz : 0 < z) :
    deriv (fun w ↦ g * w / r + w / (z + g * w / r)) w = g / r + z / (z + g * w / r) ^ 2 := by
  have hder : HasDerivAt (fun w ↦ g * w / r + w / (z + g * w / r)) _ w :=
    (((hasDerivAt_id' _).const_mul g).div_const r).fun_add ((hasDerivAt_id' _).fun_div ((((hasDerivAt_id' _).const_mul g).div_const r).const_add z) (by positivity))
  rw [hder.deriv]
  ring

/-- For positive g, w, r and z, the derivative of the added volume v with respect to the mean volume z is −w/(z + gw/r)². -/
theorem added_volume_deriv_mean_volume (g w r z : ℝ) (hg : 0 < g) (hw : 0 < w) (hr : 0 < r) (hz : 0 < z) :
    deriv (fun z ↦ g * w / r + w / (z + g * w / r)) z = (-w) / (z + g * w / r) ^ 2 := by
  have hder : HasDerivAt (fun z ↦ g * w / r + w / (z + g * w / r)) _ z :=
    ((hasDerivAt_const _ w).fun_div ((hasDerivAt_id' _).add_const (g * w / r)) (by positivity)).const_add (g * w / r)
  rw [hder.deriv]
  ring

end OInWaterAtConstantPressure
